import Mathlib

/-!
# Hole barrier and ideality factor of a fully depleted Schottky-p-n diode

A fully depleted n-type layer (thickness d, permittivity ε, uniform donor density N) lies between p⁺ material and a metal. W = qNd²/(2ε), with q the elementary charge; x is the distance from the p⁺ side divided by d. The metal potential minus the p⁺ potential is u = u0−v, where v is the forward bias and u0 the zero-bias value. Poisson's equation gives the potential u·x+W·x(1−x). For |u| < W its maximum, the hole barrier Φ = (W+u)²/(4W) in volts, lies inside the layer. Holes cross it by thermionic emission, with current proportional to exp(−Φ/t)[1−exp(−v/t)] and a bias-independent prefactor; t = kT/q is the thermal voltage. The ideality factor n is defined by 1/n = t·∂ln[exp(−Φ/t)]/∂v = −∂Φ/∂v. A model with one lattice site in the mid-plane, which replaces the parabolic hump by a triangle, gives the barrier W/4+u/2 for |u| < W/2.
-/

open Real

namespace HoleBarrierAndIdealityFactorOf

/-- For x > 0 and W > 0, the potential u·x + W·x(1 − x) equals a downward parabola with vertex at x = (W + u)/(2W) and vertex value (W + u)²/(4W). -/
theorem potential_eq_vertex_form (x W u : ℝ) (hx : 0 < x) (hW : 0 < W) :
    u * x + W * x * (1 - x) = (W + u) ^ 2 / (4 * W) - W * (x - (W + u) / (2 * W)) ^ 2 := by
  field_simp
  ring

/-- With Φ = (W + u0 − v)²/(4W), the thermal voltage times the logarithmic derivative of exp(−Φ/t) with respect to the bias v, which is the inverse ideality factor, equals (W + u0 − v)/(2W). -/
theorem thermal_voltage_mul_log_slope_of_boltzmann_factor (W t u0 v : ℝ) (hW : 0 < W) (ht : 0 < t) :
    t * deriv (fun v ↦ exp ((-(W + u0 - v) ^ 2) / (4 * W * t))) v / exp ((-(W + u0 - v) ^ 2) / (4 * W * t)) = (W + u0 - v) / (2 * W) := by
  have hder : HasDerivAt (fun v ↦ exp ((-(W + u0 - v) ^ 2) / (4 * W * t))) _ v :=
    ((((hasDerivAt_id' _).const_sub (W + u0)).fun_pow 2).fun_neg.div_const (4 * W * t)).exp
  rw [hder.deriv]
  field_simp
  ring

/-- The barrier (W + u0 − v)²/(4W) equals its zero-bias value, minus v times the zero-bias inverse ideality factor (W + u0)/(2W), plus v²/(4W). -/
theorem barrier_quadratic_in_bias (W u0 v : ℝ) (hW : 0 < W) :
    (W + u0 - v) ^ 2 / (4 * W) = (W + u0) ^ 2 / (4 * W) - v * (W + u0) / (2 * W) + v ^ 2 / (4 * W) := by
  ring

/-- Minus the derivative of the barrier (W + u0 − v)²/(4W) with respect to the bias v, which is the inverse ideality factor, equals its zero-bias value (W + u0)/(2W) minus v/(2W). -/
theorem inverse_ideality_linear_in_bias (W u0 v : ℝ) (hW : 0 < W) :
    -deriv (fun v ↦ (W + u0 - v) ^ 2 / (4 * W)) v = (W + u0) / (2 * W) - v / (2 * W) := by
  have hder : HasDerivAt (fun v ↦ (W + u0 - v) ^ 2 / (4 * W)) _ v :=
    (((hasDerivAt_id' _).const_sub (W + u0)).fun_pow 2).div_const (4 * W)
  rw [hder.deriv]
  ring

/-- The barrier expression (W + u)²/(4W) minus the one-site expression W/4 + u/2 equals u²/(4W). -/
theorem barrier_sub_one_site_barrier (W u : ℝ) (hW : 0 < W) :
    (W + u) ^ 2 / (4 * W) - (W / 4 + u / 2) = u ^ 2 / (4 * W) := by
  field_simp
  ring

end HoleBarrierAndIdealityFactorOf
